import Mathlib

/-!
# Electrostatic force, linewidth and parameter inversion for a capacitive-gap resonator

A conducting beam at dc bias Vx lies between two fixed electrodes, each facing it over an area Ax across a vacuum gap of rest width gx. The drive electrode carries a small ac voltage v, the other is grounded. The beam moves as a rigid plate by x towards the drive electrode, and the gaps are parallel-plate capacitors without fringing field. ex is the vacuum permittivity, and eta = ex·Ax·Vx/gx². mx is the effective mass, bx the damping coefficient and kx the stiffness under bias. At the angular frequencies wdn < wup the real part of the port admittance is half its maximum. Sx is minus the slope of f² against Vx², where f is the resonance frequency (not angular), and Px = R·Vx²·Q/(2πf), where R is the motional resistance and Q the quality factor.
-/

open Real

namespace ElectrostaticForceLinewidthAndParameterInversion

/-- With the beam centred and no ac voltage, the electrostatic forces from the two electrodes cancel. -/
theorem electrostatic_force_zero_at_centre (gx Ax ex Vx : ℝ) (hgx : 0 < gx) (hAx : 0 < Ax) (hex : 0 < ex) (hVx : 0 < Vx)
    (hne : (gx - 0) ^ 2 ≠ 0) (hne1 : (gx + 0) ^ 2 ≠ 0) :
    ex * Ax / 2 * ((Vx - 0) ^ 2 / (gx - 0) ^ 2 - Vx ^ 2 / (gx + 0) ^ 2) = 0 := by
  ring

/-- With no ac voltage, the derivative of the electrostatic force with respect to displacement, taken at the centre, is 2·ex·Ax·Vx²/gx³. -/
theorem deriv_force_displacement_at_centre (gx Ax ex Vx : ℝ) (hgx : 0 < gx) (hAx : 0 < Ax) (hex : 0 < ex) (hVx : 0 < Vx)
    (hne : (gx - 0) ^ 2 ≠ 0) (hne1 : (gx + 0) ^ 2 ≠ 0) :
    deriv (fun x ↦ ex * Ax / 2 * ((Vx - 0) ^ 2 / (gx - x) ^ 2 - Vx ^ 2 / (gx + x) ^ 2)) 0 = 2 * ex * Ax * Vx ^ 2 / gx ^ 3 := by
  have hder : HasDerivAt (fun x ↦ ex * Ax / 2 * ((Vx - 0) ^ 2 / (gx - x) ^ 2 - Vx ^ 2 / (gx + x) ^ 2)) _ 0 :=
    (((hasDerivAt_const _ ((Vx - 0) ^ 2)).fun_div (((hasDerivAt_id' _).const_sub gx).fun_pow 2) (by positivity)).fun_sub ((hasDerivAt_const _ (Vx ^ 2)).fun_div (((hasDerivAt_id' _).const_add gx).fun_pow 2) (by positivity))).const_mul (ex * Ax / 2)
  rw [hder.deriv]
  grind

/-- For the centred beam, the derivative of the electrostatic force with respect to the ac voltage, taken at zero ac voltage, is −eta. -/
theorem deriv_force_ac_voltage_eq_neg_eta (gx Ax ex Vx eta : ℝ) (hgx : 0 < gx) (hAx : 0 < Ax) (hex : 0 < ex) (hVx : 0 < Vx)
    (hne : (gx - 0) ^ 2 ≠ 0) (hne1 : (gx + 0) ^ 2 ≠ 0) (eeta : eta = ex * Ax * Vx / gx ^ 2) :
    deriv (fun v ↦ ex * Ax / 2 * ((Vx - v) ^ 2 / (gx - 0) ^ 2 - Vx ^ 2 / (gx + 0) ^ 2)) 0 = -eta := by
  subst eeta
  have hder : HasDerivAt (fun v ↦ ex * Ax / 2 * ((Vx - v) ^ 2 / (gx - 0) ^ 2 - Vx ^ 2 / (gx + 0) ^ 2)) _ 0 :=
    (((((hasDerivAt_id' _).const_sub Vx).fun_pow 2).div_const ((gx - 0) ^ 2)).sub_const (Vx ^ 2 / (gx + 0) ^ 2)).const_mul (ex * Ax / 2)
  rw [hder.deriv]
  ring

/-- With no ac voltage, the derivative of the charge on the drive electrode with respect to displacement, taken at the centre, is −eta. -/
theorem deriv_drive_charge_displacement_eq_neg_eta (gx Ax ex Vx eta : ℝ) (hgx : 0 < gx) (hAx : 0 < Ax) (hex : 0 < ex) (hVx : 0 < Vx)
    (hne : gx - 0 ≠ 0) (eeta : eta = ex * Ax * Vx / gx ^ 2) :
    deriv (fun x ↦ ex * Ax * (0 - Vx) / (gx - x)) 0 = -eta := by
  subst eeta
  have hder : HasDerivAt (fun x ↦ ex * Ax * (0 - Vx) / (gx - x)) _ 0 :=
    (hasDerivAt_const _ (ex * Ax * (0 - Vx))).fun_div ((hasDerivAt_id' _).const_sub gx) (by positivity)
  rw [hder.deriv]
  ring

/-- For the centred beam, the derivative of the charge on the drive electrode with respect to the ac voltage is the capacitance of the gap at rest, ex·Ax/gx. -/
theorem deriv_drive_charge_ac_voltage_eq_capacitance (gx Ax ex Vx : ℝ) (hgx : 0 < gx) (hAx : 0 < Ax) (hex : 0 < ex) (hVx : 0 < Vx)
    (hne : gx - 0 ≠ 0) :
    deriv (fun v ↦ ex * Ax * (v - Vx) / (gx - 0)) 0 = ex * Ax / gx := by
  have hder : HasDerivAt (fun v ↦ ex * Ax * (v - Vx) / (gx - 0)) _ 0 :=
    (((hasDerivAt_id' _).sub_const Vx).const_mul (ex * Ax)).div_const (gx - 0)
  rw [hder.deriv]
  ring

/-- The two half-maximum angular frequencies, given by their explicit formulas, differ by the damping coefficient divided by the effective mass. -/
theorem half_maximum_width_eq_damping_div_mass (mx bx kx wdn wup : ℝ) (hmx : 0 < mx) (hbx : 0 < bx) (hkx : 0 < kx)
    (ewdn : wdn = √(kx / mx + (bx / (2 * mx)) ^ 2) - bx / (2 * mx))
    (ewup : wup = √(kx / mx + (bx / (2 * mx)) ^ 2) + bx / (2 * mx)) :
    wup - wdn = bx / mx := by
  subst ewup ewdn
  ring

/-- If Sx and Px have their model expressions in terms of gap, area and mass, the gap equals 2π²·ex·Ax·Sx·Px. -/
theorem gap_from_slope_and_resistance (gx Ax ex mx Px Sx : ℝ) (hgx : 0 < gx) (hAx : 0 < Ax) (hex : 0 < ex) (hmx : 0 < mx)
    (ePx : Px = mx * gx ^ 4 / (ex * Ax) ^ 2) (eSx : Sx = ex * Ax / (2 * π ^ 2 * mx * gx ^ 3)) :
    2 * π ^ 2 * ex * Ax * Sx * Px = gx := by
  subst eSx ePx
  field_simp

/-- If Sx and Px have their model expressions in terms of gap, area and mass, the effective mass equals 1/(16π⁸·ex²·Ax²·Sx⁴·Px³). -/
theorem mass_from_slope_and_resistance (gx Ax ex mx Px Sx : ℝ) (hgx : 0 < gx) (hAx : 0 < Ax) (hex : 0 < ex) (hmx : 0 < mx)
    (ePx : Px = mx * gx ^ 4 / (ex * Ax) ^ 2) (eSx : Sx = ex * Ax / (2 * π ^ 2 * mx * gx ^ 3)) :
    1 / (16 * π ^ 8 * ex ^ 2 * Ax ^ 2 * Sx ^ 4 * Px ^ 3) = mx := by
  subst eSx ePx
  field_simp
  ring

end ElectrostaticForceLinewidthAndParameterInversion
